import Mathlib

/-!
# Stoichiometry and length of a hydrogen diffusion flame

A steady hydrogen flame stands on a round nozzle in a surrounding gas that extends without limit. The fuel stream has hydrogen mole fraction y, the surrounding gas has oxygen mole fraction X, and the rest of each is inert nitrogen. Both gases enter at the same temperature and pressure and move at the same constant axial speed. All species share one constant diffusivity D, and axial diffusion is omitted. The reaction 2 H₂ + O₂ → 2 H₂O is so fast that hydrogen and oxygen do not coexist. In this model the flame length is L = Q_H / (4πD · y · ln(1 + 2X/y)), where Q_H is the volume flow of hydrogen alone.
-/

open Real

namespace StoichiometryAndLengthOfAHydrogen

/-- If a molar fraction 1/(1 + y/(2X)) of a mixture is supplied by the fuel stream and the rest by the surrounding gas, the amount of hydrogen supplied is exactly twice that of oxygen. -/
theorem hydrogen_twice_oxygen_at_stoichiometric_mixture_fraction (y X : ℝ) (hy : 0 < y) (hX : 0 < X) :
    y / (1 + y / (2 * X)) - 2 * X * (1 - 1 / (1 + y / (2 * X))) = 0 := by
  field_simp
  ring

/-- The factor y · ln(1 + 2X/y) in the denominator of the flame length has the derivative ln(1 + 2X/y) − (2X/y)/(1 + 2X/y) with respect to the hydrogen mole fraction y, at fixed X. -/
theorem deriv_flame_length_denominator_factor_wrt_hydrogen_fraction (y X : ℝ) (hy : 0 < y) (hX : 0 < X) :
    deriv (fun y ↦ y * log (1 + 2 * X / y)) y = log (1 + 2 * X / y) - 2 * X / y / (1 + 2 * X / y) := by
  have hder : HasDerivAt (fun y ↦ y * log (1 + 2 * X / y)) _ y :=
    (hasDerivAt_id' _).fun_mul ((((hasDerivAt_const _ (2 * X)).fun_div (hasDerivAt_id' _) (by positivity)).const_add 1).log (by positivity))
  rw [hder.deriv]
  field_simp
  ring

end StoichiometryAndLengthOfAHydrogen
